import Mathlib

/-!
# Wall slip and the pressure relaxation time in the gas gap under a die

A round die lies parallel to a wafer, both at rest, across a thin gas gap open at the rim. The gas is ideal and isothermal, with constant viscosity v; inertia is neglected. The height z runs from the wafer (z = 0) to the die (z = H). The velocity u(z) along the walls obeys v·d²u/dz² = −G, where G is minus the pressure gradient along the flow. Slip with slip length sl means u(0) = sl·du/dz at the wafer and u(H) = −sl·du/dz at the die. The slip length is taken inversely proportional to pressure, and x is its value at ambient pressure divided by H. With slip at both walls, the slowest small pressure disturbance decays in time τ = τ₀/(1 + 6x), where τ₀ is the no-slip time. H, sl, v, G and x are positive.
-/

open Real

namespace WallSlipAndThePressureRelaxation

/-- The profile u(z) = G/(2v)·[z(H − z) + sl·H] satisfies the slip condition u = sl·du/dz at the wafer, z = 0. -/
theorem two_wall_slip_profile_satisfies_slip_at_wafer (H sl v G : ℝ) (hH : 0 < H) (hsl : 0 < sl) (hv : 0 < v) (hG : 0 < G) :
    G / (2 * v) * (0 * (H - 0) + sl * H) = sl * deriv (fun z ↦ G / (2 * v) * (z * (H - z) + sl * H)) 0 := by
  have hder : HasDerivAt (fun z ↦ G / (2 * v) * (z * (H - z) + sl * H)) _ 0 :=
    (((hasDerivAt_id' _).fun_mul ((hasDerivAt_id' _).const_sub H)).add_const (sl * H)).const_mul (G / (2 * v))
  rw [hder.deriv]
  ring

/-- The profile u(z) = G/(2v)·[z(H − z) + sl·H] satisfies the slip condition u = −sl·du/dz at the die, z = H. -/
theorem two_wall_slip_profile_satisfies_slip_at_die (H sl v G : ℝ) (hH : 0 < H) (hsl : 0 < sl) (hv : 0 < v) (hG : 0 < G) :
    G / (2 * v) * (H * (H - H) + sl * H) = (-sl) * deriv (fun z ↦ G / (2 * v) * (z * (H - z) + sl * H)) H := by
  have hder : HasDerivAt (fun z ↦ G / (2 * v) * (z * (H - z) + sl * H)) _ H :=
    (((hasDerivAt_id' _).fun_mul ((hasDerivAt_id' _).const_sub H)).add_const (sl * H)).const_mul (G / (2 * v))
  rw [hder.deriv]
  ring

/-- The profile for slip at the wafer alone, u(z) = G/(2v)·[H²(z + sl)/(H + sl) − z²], satisfies u = sl·du/dz at z = 0. -/
theorem one_wall_slip_profile_satisfies_slip_at_wafer (H sl v G : ℝ) (hH : 0 < H) (hsl : 0 < sl) (hv : 0 < v) (hG : 0 < G) :
    G / (2 * v) * (H ^ 2 * (0 + sl) / (H + sl) - 0 ^ 2) = sl * deriv (fun z ↦ G / (2 * v) * (H ^ 2 * (z + sl) / (H + sl) - z ^ 2)) 0 := by
  have hder : HasDerivAt (fun z ↦ G / (2 * v) * (H ^ 2 * (z + sl) / (H + sl) - z ^ 2)) _ 0 :=
    (((((hasDerivAt_id' _).add_const sl).const_mul (H ^ 2)).div_const (H + sl)).fun_sub ((hasDerivAt_id' _).fun_pow 2)).const_mul (G / (2 * v))
  rw [hder.deriv]
  ring

/-- The profile for slip at the wafer alone has zero velocity at the die, stated as u(H) + 1 = 1. -/
theorem one_wall_slip_profile_vanishes_at_die (H sl v G : ℝ) (hH : 0 < H) (hsl : 0 < sl) (hv : 0 < v) (hG : 0 < G) :
    G / (2 * v) * (H ^ 2 * (H + sl) / (H + sl) - H ^ 2) + 1 = 1 := by
  field_simp
  ring

/-- The profile u(z) = (G/v)·[(H/2 − sl)(z + sl) − z²/2], which belongs to the wrong sign in the condition at the die, satisfies u = sl·du/dz at the wafer, z = 0. -/
theorem wrong_sign_profile_satisfies_slip_at_wafer (H sl v G : ℝ) (hH : 0 < H) (hsl : 0 < sl) (hv : 0 < v) (hG : 0 < G) :
    G / v * ((H / 2 - sl) * (0 + sl) - 0 ^ 2 / 2) = sl * deriv (fun z ↦ G / v * ((H / 2 - sl) * (z + sl) - z ^ 2 / 2)) 0 := by
  have hder : HasDerivAt (fun z ↦ G / v * ((H / 2 - sl) * (z + sl) - z ^ 2 / 2)) _ 0 :=
    ((((hasDerivAt_id' _).add_const sl).const_mul (H / 2 - sl)).fun_sub (((hasDerivAt_id' _).fun_pow 2).div_const 2)).const_mul (G / v)
  rw [hder.deriv]
  ring

/-- The profile u(z) = (G/v)·[(H/2 − sl)(z + sl) − z²/2] satisfies the wrong-sign condition u = +sl·du/dz at the die, z = H. -/
theorem wrong_sign_profile_satisfies_plus_sign_condition_at_die (H sl v G : ℝ) (hH : 0 < H) (hsl : 0 < sl) (hv : 0 < v) (hG : 0 < G) :
    G / v * ((H / 2 - sl) * (H + sl) - H ^ 2 / 2) = sl * deriv (fun z ↦ G / v * ((H / 2 - sl) * (z + sl) - z ^ 2 / 2)) H := by
  have hder : HasDerivAt (fun z ↦ G / v * ((H / 2 - sl) * (z + sl) - z ^ 2 / 2)) _ H :=
    ((((hasDerivAt_id' _).add_const sl).const_mul (H / 2 - sl)).fun_sub (((hasDerivAt_id' _).fun_pow 2).div_const 2)).const_mul (G / v)
  rw [hder.deriv]
  ring

/-- The relaxation time ratio τ/τ₀ = 1/(1 + 6x) exceeds its first-order approximation 1 − 6x by exactly 36x²/(1 + 6x). -/
theorem relaxation_time_ratio_minus_first_order_approximation (x : ℝ) (hx : 0 < x) :
    1 / (1 + 6 * x) - (1 - 6 * x) = 36 * x ^ 2 / (1 + 6 * x) := by
  field_simp
  ring

end WallSlipAndThePressureRelaxation
